import Mathlib

/-!
# Strain and Vacancy Fraction in an Oxide Open to Oxygen Gas

An isotropic oxide under small strain exchanges oxygen with a gas at fixed temperature T and oxygen pressure. Its oxygen sites are independent, each filled or vacant, with the same elastic compliance in both states. The normal stresses s1, s2, s3 (positive in tension) and one shear stress t act on every site. Y is Young's modulus and n Poisson's ratio, both at frozen composition. A site that becomes vacant strains by et along each axis. With v₀ the reference volume of a site and k Boltzmann's constant, b = v₀/(kT). With w the free energy of emptying a stress-free site and moving its atom to the gas, u = w/(kT). The equilibrium vacancy fraction under stress is cs; x is the vacancy fraction as a free variable. The free energy change on emptying a site depends on composition through kT ln[x/(1 − x)].
-/

open Real

namespace StrainAndVacancyFractionInAn

/-- The derivative of the logarithm of the site partition function with respect to the normal stress s1, divided by b, is the mean normal strain along axis 1. It equals the elastic strain (s1 − n(s2 + s3))/Y plus the vacancy contribution et·cs. -/
theorem normal_strain_from_log_partition_function (s1 s2 s3 t b u Y n et cs : ℝ) (hb : 0 < b) (hu : 0 < u) (hY : 0 < Y) (hn : 0 < n)
    (het : 0 < et) (ecs : cs = 1 / (1 + exp (u - b * et * (s1 + s2 + s3)))) :
    deriv (fun s1 ↦ b * ((s1 ^ 2 + s2 ^ 2 + s3 ^ 2) / (2 * Y) - n * (s1 * s2 + s2 * s3 + s3 * s1) / Y + t ^ 2 * (1 + n) / Y) + log (1 + exp ((-u) + b * et * (s1 + s2 + s3)))) s1 / b = (s1 - n * (s2 + s3)) / Y + et * cs := by
  subst ecs
  have hder : HasDerivAt (fun s1 ↦ b * ((s1 ^ 2 + s2 ^ 2 + s3 ^ 2) / (2 * Y) - n * (s1 * s2 + s2 * s3 + s3 * s1) / Y + t ^ 2 * (1 + n) / Y) + log (1 + exp ((-u) + b * et * (s1 + s2 + s3)))) _ s1 :=
    ((((((((hasDerivAt_id' _).fun_pow 2).add_const (s2 ^ 2)).add_const (s3 ^ 2)).div_const (2 * Y)).fun_sub ((((((hasDerivAt_id' _).mul_const s2).add_const (s2 * s3)).fun_add ((hasDerivAt_id' _).const_mul s3)).const_mul n).div_const Y)).add_const (t ^ 2 * (1 + n) / Y)).const_mul b).fun_add (((((((hasDerivAt_id' _).add_const s2).add_const s3).const_mul (b * et)).const_add (-u)).exp.const_add 1).log (by positivity))
  rw [hder.deriv]
  simp only [Real.exp_add, Real.exp_sub, Real.exp_neg]
  field_simp
  ring

/-- The derivative of ln[x/(1 − x)], the logarithm of the ratio of vacant to filled sites, with respect to the vacancy fraction x is 1/[x(1 − x)]. -/
theorem deriv_log_vacant_to_filled_ratio (x : ℝ) (hx : 0 < x) (hne : 1 - x ≠ 0) (hne1 : x * (1 - x) ≠ 0) :
    deriv (fun x ↦ log (x / (1 - x))) x = 1 / (x * (1 - x)) := by
  have hder : HasDerivAt (fun x ↦ log (x / (1 - x))) _ x :=
    ((hasDerivAt_id' _).fun_div ((hasDerivAt_id' _).const_sub 1) hne).log (by positivity)
  rw [hder.deriv]
  field_simp
  ring

end StrainAndVacancyFractionInAn
